# Neighbours in ideal cubic lattices: 12 nearest in fcc, 8 in bcc with 6 more one cube edge away

## Can the neighbour counts be proved around every site?

I label the sites of a cubic crystal by integer triples, in units of half the cube edge $a$. The fcc sites are then the triples with even sum, and the bcc sites are those whose three entries are all even or all odd. I know the usual counts: 12 nearest neighbours at $a/\sqrt2$ in fcc; 8 at $\sqrt3\,a/2$ in bcc, then 6 at $a$. I would like a rigorous, machine-checked proof that they hold around every site, with real distances in space. Is there one?

## Short integer vectors, moved to any site

Yes. Write $v=(x,y,z)$ and $N(v)=x^2+y^2+z^2$.

**Fcc.** An integer and its square have the same parity, so $N(v)$ is even whenever $x+y+z$ is. A nonzero fcc vector therefore has $N\ge 2$. Equality requires two entries $\pm1$ and one entry 0. There are 3 places for the zero and 4 sign choices, which gives 12 vectors, all with even sum.

**Bcc.** If all entries are odd, each square is at least 1, so $N\ge3$. Equality means that all entries are $\pm1$, which gives 8 vectors; otherwise some entry has size at least 3 and $N\ge 11$. If all entries are even and $v\ne0$, some entry has size at least 2, so $N\ge4$. Equality means one entry $\pm2$ and two zeros, which gives 6 vectors.

**Distances.** Site $v$ sits at $\mathbf r_v=\frac a2 v$, so
$$|\mathbf r_v-\mathbf r_u|=\frac a2\sqrt{N(v-u)}.$$
Sums and differences of lattice vectors stay in the lattice. Subtracting $u$ therefore matches the neighbours of $u$ at distance $\frac a2\sqrt n$ one to one with the lattice vectors having $N=n$. Setting $n=2,3,4$ gives the distances $a/\sqrt2$, $\sqrt3\,a/2$ and $a$.

For example, take bcc with $a=4$ Å and $u=(1,1,1)$. The site $v=(2,2,0)$ has $v-u=(1,1,-1)$, so $N=3$ and the distance is $2\sqrt3\approx3.46$ Å. The site $(3,1,1)$ differs from $u$ by $(2,0,0)$ and lies 4 Å away.

Here is the complete Lean file.

```lean
import Mathlib

open Finset

namespace CubicLatticeShells

/-- A site label: integer coordinates in units of half the edge of the cubic cell. -/
abbrev Site := ℤ × ℤ × ℤ

/-- The squared length of an integer triple. -/
def normSq (v : Site) : ℤ := v.1 ^ 2 + v.2.1 ^ 2 + v.2.2 ^ 2

/-- The face-centred cubic lattice: integer triples with even sum. -/
def IsFcc (v : Site) : Prop := (v.1 + v.2.1 + v.2.2) % 2 = 0

/-- The body-centred cubic lattice: integer triples whose entries all have the same parity. -/
def IsBcc (v : Site) : Prop := v.1 % 2 = v.2.1 % 2 ∧ v.2.1 % 2 = v.2.2 % 2

instance : DecidablePred IsFcc := fun v =>
  inferInstanceAs (Decidable ((v.1 + v.2.1 + v.2.2) % 2 = 0))

instance : DecidablePred IsBcc := fun v =>
  inferInstanceAs (Decidable (v.1 % 2 = v.2.1 % 2 ∧ v.2.1 % 2 = v.2.2 % 2))

/-- The shell of a lattice `L` at squared length `n`. -/
def shell (L : Site → Prop) (n : ℤ) : Set Site := {v | L v ∧ normSq v = n}

/-- The finite box of triples with entries between -2 and 2. -/
noncomputable def box : Finset Site := Icc (-2 : ℤ) 2 ×ˢ Icc (-2 : ℤ) 2 ×ˢ Icc (-2 : ℤ) 2

/-- The point of space occupied by a site when the cubic cell has edge `a`. -/
noncomputable def position (a : ℝ) (v : Site) : EuclideanSpace ℝ (Fin 3) :=
  !₂[a / 2 * (v.1 : ℝ), a / 2 * (v.2.1 : ℝ), a / 2 * (v.2.2 : ℝ)]

/-- Every integer triple of squared length at most 4 lies in the box. -/
theorem mem_box {v : Site} (h : normSq v ≤ 4) : v ∈ box := by
  unfold normSq at h
  simp only [box, Finset.mem_product, Finset.mem_Icc]
  refine ⟨⟨?_, ?_⟩, ⟨?_, ?_⟩, ⟨?_, ?_⟩⟩ <;>
    nlinarith [sq_nonneg v.1, sq_nonneg v.2.1, sq_nonneg v.2.2]

/-- A shell of squared length at most 4 can be counted inside the box. -/
theorem shell_ncard (L : Site → Prop) [DecidablePred L] {n : ℤ} (hn : n ≤ 4) :
    (shell L n).ncard = (box.filter fun v => L v ∧ normSq v = n).card := by
  rw [← Set.ncard_coe_finset]
  congr 1
  ext v
  simp only [shell, Set.mem_ofPred_eq, Finset.coe_filter]
  exact ⟨fun h => ⟨mem_box (h.2.le.trans hn), h⟩, fun h => h.2⟩

/-- Nonzero fcc vectors have squared length at least 2, and exactly 12 of them attain it. -/
theorem fcc_shells :
    (∀ v, IsFcc v → v ≠ 0 → 2 ≤ normSq v) ∧ (shell IsFcc 2).ncard = 12 := by
  refine ⟨fun v hv h0 => ?_, (shell_ncard IsFcc (n := 2) (by norm_num)).trans (by decide +kernel)⟩
  -- a shorter vector would lie in the box, where all cases are checked
  have key : ∀ w ∈ box, IsFcc w → w ≠ 0 → 2 ≤ normSq w := by decide +kernel
  by_contra h
  exact h (key v (mem_box (by omega)) hv h0)

/-- Nonzero bcc vectors have squared length 3 or at least 4; exactly 8 have squared length 3
and exactly 6 have squared length 4. -/
theorem bcc_shells :
    (∀ v, IsBcc v → v ≠ 0 → normSq v = 3 ∨ 4 ≤ normSq v) ∧
      (shell IsBcc 3).ncard = 8 ∧ (shell IsBcc 4).ncard = 6 := by
  refine ⟨fun v hv h0 => ?_,
    (shell_ncard IsBcc (n := 3) (by norm_num)).trans (by decide +kernel),
    (shell_ncard IsBcc (n := 4) (by norm_num)).trans (by decide +kernel)⟩
  have key : ∀ w ∈ box, IsBcc w → w ≠ 0 → normSq w = 3 ∨ 4 ≤ normSq w := by decide +kernel
  by_contra h
  exact h (key v (mem_box (by omega)) hv h0)

/-- For a cell edge `a > 0`, the distance between two sites is `a / 2` times the length of the
difference of their integer labels. -/
theorem dist_position {a : ℝ} (ha : 0 < a) (v u : Site) :
    dist (position a v) (position a u) = a / 2 * √(normSq (v - u) : ℝ) := by
  have h : a / 2 * √(normSq (v - u) : ℝ) = √((a / 2) ^ 2 * (normSq (v - u) : ℝ)) := by
    rw [Real.sqrt_mul (sq_nonneg _), Real.sqrt_sq (by positivity)]
  rw [h, EuclideanSpace.dist_eq]
  congr 1
  simp [Fin.sum_univ_three, position, normSq, Real.dist_eq, sq_abs]
  ring

/-- In a set of sites invariant under translation by its own members, with cell edge `a > 0`,
the number of sites at distance `(a / 2) √n` from any given member, for an integer `n ≥ 0`, is
the size of the shell of squared length `n`. -/
theorem card_at_distance {L : Site → Prop} (hL : ∀ u v, L u → (L (v + u) ↔ L v))
    {a : ℝ} (ha : 0 < a) {u : Site} (hu : L u) {n : ℤ} (hn : 0 ≤ n)
    {d : ℝ} (hd : d = a / 2 * √(n : ℝ)) :
    {v | L v ∧ dist (position a v) (position a u) = d}.ncard = (shell L n).ncard := by
  -- equal distances mean equal integer squared lengths
  have hdist : ∀ v, dist (position a v) (position a u) = d ↔ normSq (v - u) = n := by
    intro v
    have h0 : 0 ≤ normSq (v - u) := by unfold normSq; positivity
    have ha2 : a / 2 ≠ 0 := by positivity
    rw [dist_position ha, hd, mul_right_inj' ha2,
      Real.sqrt_inj (by exact_mod_cast h0) (by exact_mod_cast hn), Int.cast_inj]
  -- the neighbours of `u` are the shell translated by `u`
  have himage : {v | L v ∧ dist (position a v) (position a u) = d} =
      (fun w => w + u) '' shell L n := by
    ext v
    constructor
    · rintro ⟨hv, hvd⟩
      exact ⟨v - u, ⟨(hL u (v - u) hu).1 (by rwa [sub_add_cancel]), (hdist v).1 hvd⟩,
        sub_add_cancel v u⟩
    · rintro ⟨w, ⟨hw, hwn⟩, rfl⟩
      exact ⟨(hL u w hu).2 hw, (hdist (w + u)).2 (by rwa [add_sub_cancel_right])⟩
  rw [himage, Set.ncard_image_of_injective _ (add_left_injective u)]

/-- In an fcc crystal with cell edge `a > 0`, all other sites are at least `(a / 2) √2` away
from a given site, and exactly 12 are at that distance. -/
theorem fcc_coordination {a : ℝ} (ha : 0 < a) {u : Site} (hu : IsFcc u) :
    (∀ v, IsFcc v → v ≠ u → a / 2 * √2 ≤ dist (position a v) (position a u)) ∧
      {v | IsFcc v ∧ dist (position a v) (position a u) = a / 2 * √2}.ncard = 12 := by
  have hL : ∀ u v, IsFcc u → (IsFcc (v + u) ↔ IsFcc v) := by
    intro u v hu
    simp only [IsFcc, Prod.fst_add, Prod.snd_add] at hu ⊢
    omega
  refine ⟨fun v hv hvu => ?_,
    (card_at_distance hL ha hu (n := 2) (by norm_num) (by norm_num)).trans fcc_shells.2⟩
  have h := fcc_shells.1 (v - u) ((hL u _ hu).1 (by rwa [sub_add_cancel])) (sub_ne_zero.mpr hvu)
  have h' : (2 : ℝ) ≤ (normSq (v - u) : ℝ) := by exact_mod_cast h
  rw [dist_position ha]
  exact mul_le_mul_of_nonneg_left (Real.sqrt_le_sqrt h') (by positivity)

/-- In a bcc crystal with cell edge `a > 0`, every other site is either at distance
`(a / 2) √3` from a given site or at least `a` away; exactly 8 sites are at the first distance
and exactly 6 at distance `a`. -/
theorem bcc_coordination {a : ℝ} (ha : 0 < a) {u : Site} (hu : IsBcc u) :
    (∀ v, IsBcc v → v ≠ u → dist (position a v) (position a u) = a / 2 * √3 ∨
        a ≤ dist (position a v) (position a u)) ∧
      {v | IsBcc v ∧ dist (position a v) (position a u) = a / 2 * √3}.ncard = 8 ∧
      {v | IsBcc v ∧ dist (position a v) (position a u) = a}.ncard = 6 := by
  have hL : ∀ u v, IsBcc u → (IsBcc (v + u) ↔ IsBcc v) := by
    intro u v hu
    simp only [IsBcc, Prod.fst_add, Prod.snd_add] at hu ⊢
    omega
  have h4 : √(4 : ℝ) = 2 := by
    rw [show (4 : ℝ) = 2 ^ 2 by norm_num]
    exact Real.sqrt_sq (by norm_num)
  have ha4 : a = a / 2 * √((4 : ℤ) : ℝ) := by
    rw [Int.cast_ofNat, h4]
    ring
  refine ⟨fun v hv hvu => ?_,
    (card_at_distance hL ha hu (n := 3) (by norm_num) (by norm_num)).trans bcc_shells.2.1,
    (card_at_distance hL ha hu (n := 4) (by norm_num) ha4).trans bcc_shells.2.2⟩
  rw [dist_position ha]
  rcases bcc_shells.1 (v - u) ((hL u _ hu).1 (by rwa [sub_add_cancel]))
    (sub_ne_zero.mpr hvu) with h | h
  · left
    rw [h, Int.cast_ofNat]
  · right
    have h' : ((4 : ℤ) : ℝ) ≤ (normSq (v - u) : ℝ) := by exact_mod_cast h
    calc a = a / 2 * √((4 : ℤ) : ℝ) := ha4
      _ ≤ _ := mul_le_mul_of_nonneg_left (Real.sqrt_le_sqrt h') (by positivity)

end CubicLatticeShells
```

```lean
#print axioms CubicLatticeShells.fcc_coordination
#print axioms CubicLatticeShells.bcc_coordination
```

```
'CubicLatticeShells.fcc_coordination' depends on axioms: [propext, Classical.choice, Quot.sound]
'CubicLatticeShells.bcc_coordination' depends on axioms: [propext, Classical.choice, Quot.sound]
```

A `Site` is any integer triple; `IsFcc` and `IsBcc` say which triples are occupied. `normSq` is $N$, and `shell L n` is the set of vectors of `L` with $N=n$. The function `position` places a site in Euclidean three-space, where `dist` is the ordinary distance, and `ncard` counts the elements of a set.

`fcc_coordination` says that, for $a>0$ and any fcc site `u`, every other fcc site is at least $\frac a2\sqrt2$ away and exactly 12 are at that distance. `bcc_coordination` says that every other bcc site is either at $\frac a2\sqrt3$ or at least $a$ away, with exactly 8 sites at the first distance and 6 at $a$. Here $a$ is the edge of the conventional cube, not of the primitive cell. The crystal is infinite, static and undistorted, with one atom per lattice point. Fcc shells beyond the first are not treated.

The proof replaces the parity argument for short vectors by enumeration. `mem_box` shows that $N\le4$ forces every entry to lie between $-2$ and $2$, and `shell_ncard` moves the count into that box of 125 triples. In `fcc_shells` and `bcc_shells`, `decide +kernel` checks the box; a vector violating the lower bound would have to lie in it.

`dist_position` is the distance formula. `card_at_distance` is the translation argument: equal distances are turned into equal integers $N$, and the neighbours of `u` are written as the image of a shell under adding `u`, an injective map. It assumes that the lattice is invariant under its own translations, which the last two theorems prove for each parity condition with `omega`. Monotonicity of the square root then gives the distance bounds.

In a tight-binding or pair-potential code for an ideal static bcc crystal, a neighbour cutoff strictly between $\sqrt3\,a/2$ and $a$ must give 8 neighbours per atom, periodic images included and the atom itself left out. This is the count for a full list; a half list, which stores each pair only once, holds 4 entries per atom on average. If the code keeps the integer site labels, with each periodic image carrying its own unwrapped label, it can sort neighbours into shells by the integer $N(v-u)$, which avoids comparing rounded distances.
